import Mathlib

/-!
# Electron drift-diffusion along a mesh edge with a linear temperature profile

Electrons flow steadily along a one-dimensional mesh edge in n-type GaAs, with constant mobility, no generation or recombination, and linear temperature T and potential ψ. The current density is J = ms·[ks·d(nT)/dx − qs·n·dψ/dx], with electron density n, mobility ms, Boltzmann constant ks and elementary charge qs.

The edge has length hs, and xs is the position x measured from the first node. Ta is that node's temperature; ds and ps are the temperature and potential steps across the edge, both taken positive. Tx is the temperature at xs, and Tms = ds/ln((Ta+ds)/Ta) is the logarithmic mean temperature. The densities at the first and second nodes are na and nb; ntry = na+gn·xs is a linear trial density with positive slope gn.

With ξ = ln(Tx/Ta)/ln((Ta+ds)/Ta) and s = (qs·ps/ks−ds)/Tms, the density profile for constant current is n = na+(nb−na)·(exp(sξ)−1)/(exp(s)−1).
-/

open Real

namespace ElectronDriftDiffusionAlongAMesh

/-- For the linear trial density n = ntry, the current density ms·[ks·d(nT)/dx − qs·n·ps/hs] equals ms·ks·[Tx·dn/dx − W·n/hs], where W = qs·ps/ks − ds. -/
theorem current_density_expanded_for_linear_trial_density (xs hs Ta ds ps na ks qs ms gn Tx ntry : ℝ) (hxs : 0 < xs) (hhs : 0 < hs) (hTa : 0 < Ta)
    (hds : 0 < ds) (hps : 0 < ps) (hna : 0 < na) (hks : 0 < ks) (hqs : 0 < qs) (hms : 0 < ms)
    (hgn : 0 < gn) (eTx : Tx = Ta + ds * xs / hs) (entry : ntry = na + gn * xs) :
    ms * (ks * deriv (fun xs ↦ (na + gn * xs) * (Ta + ds * xs / hs)) xs - qs * ntry * ps / hs) = ms * ks * (Tx * deriv (fun xs ↦ na + gn * xs) xs - (qs * ps / ks - ds) * ntry / hs) := by
  subst entry eTx
  have hder1 : HasDerivAt (fun xs ↦ (na + gn * xs) * (Ta + ds * xs / hs)) _ xs :=
    (((hasDerivAt_id' _).const_mul gn).const_add na).fun_mul ((((hasDerivAt_id' _).const_mul ds).div_const hs).const_add Ta)
  have hder2 : HasDerivAt (fun xs ↦ na + gn * xs) _ xs :=
    ((hasDerivAt_id' _).const_mul gn).const_add na
  rw [hder1.deriv, hder2.deriv]
  field_simp
  ring

/-- The local temperature Tx times the derivative dξ/dx of the dimensionless coordinate equals the constant Tms/hs, the logarithmic mean temperature divided by the edge length. -/
theorem temperature_times_coordinate_derivative_eq_log_mean_over_length (xs hs Ta ds Tms Tx : ℝ) (hxs : 0 < xs) (hhs : 0 < hs) (hTa : 0 < Ta) (hds : 0 < ds)
    (hne : log ((Ta + ds) / Ta) ≠ 0) (eTms : Tms = ds / log ((Ta + ds) / Ta))
    (eTx : Tx = Ta + ds * xs / hs) :
    Tx * deriv (fun xs ↦ log ((Ta + ds * xs / hs) / Ta) / log ((Ta + ds) / Ta)) xs = Tms / hs := by
  subst eTx eTms
  have hder : HasDerivAt (fun xs ↦ log ((Ta + ds * xs / hs) / Ta) / log ((Ta + ds) / Ta)) _ xs :=
    ((((((hasDerivAt_id' _).const_mul ds).div_const hs).const_add Ta).div_const Ta).log (by positivity)).div_const (log ((Ta + ds) / Ta))
  rw [hder.deriv]
  field_simp

/-- At x = 0 the density profile na + (nb − na)·(exp(sξ) − 1)/(exp(s) − 1) takes the nodal value na. -/
theorem density_profile_at_first_node (hs Ta ds ps na nb ks qs : ℝ) (hhs : 0 < hs) (hTa : 0 < Ta) (hds : 0 < ds) (hps : 0 < ps)
    (hna : 0 < na) (hnb : 0 < nb) (hks : 0 < ks) (hqs : 0 < qs)
    (hne : exp ((qs * ps / ks - ds) / (ds / log ((Ta + ds) / Ta))) - 1 ≠ 0)
    (hne1 : ds / log ((Ta + ds) / Ta) ≠ 0) (hne2 : log ((Ta + ds) / Ta) ≠ 0) :
    na + (nb - na) * (exp ((qs * ps / ks - ds) / (ds / log ((Ta + ds) / Ta)) * (log ((Ta + ds * 0 / hs) / Ta) / log ((Ta + ds) / Ta))) - 1) / (exp ((qs * ps / ks - ds) / (ds / log ((Ta + ds) / Ta))) - 1) = na := by
  norm_num

/-- At x = hs the density profile na + (nb − na)·(exp(sξ) − 1)/(exp(s) − 1) takes the nodal value nb, provided exp(s) ≠ 1. -/
theorem density_profile_at_second_node (hs Ta ds ps na nb ks qs : ℝ) (hhs : 0 < hs) (hTa : 0 < Ta) (hds : 0 < ds) (hps : 0 < ps)
    (hna : 0 < na) (hnb : 0 < nb) (hks : 0 < ks) (hqs : 0 < qs)
    (hne : exp ((qs * ps / ks - ds) / (ds / log ((Ta + ds) / Ta))) - 1 ≠ 0)
    (hne1 : ds / log ((Ta + ds) / Ta) ≠ 0) (hne2 : log ((Ta + ds) / Ta) ≠ 0) :
    na + (nb - na) * (exp ((qs * ps / ks - ds) / (ds / log ((Ta + ds) / Ta)) * (log ((Ta + ds * hs / hs) / Ta) / log ((Ta + ds) / Ta))) - 1) / (exp ((qs * ps / ks - ds) / (ds / log ((Ta + ds) / Ta))) - 1) = nb := by
  grind

end ElectronDriftDiffusionAlongAMesh
